import Mathlib

/-!
# Percolation near six dimensions: one-loop fixed point, exponents and marginal coupling

Bond percolation, the q→1 limit of the q-state Potts model, is described near six dimensions by a cubic field theory; ep is ε = 6−d. The group factors T2 = q²(q−2) and T3 = q²(q−3) are taken at q=1. The one-loop flow of the renormalised coupling u is assumed: du/dl = εu + (2·T3−T2/2)u², where l = ln(ξ/ξ₀), with correlation length ξ and fixed reference length ξ₀. The nonzero fixed-point coupling is us. Further premises, to first order in ε, are eta = T2·us/6 for the anomalous dimension η, invnu = 2−eta+T2·us for the inverse correlation-length exponent 1/ν, and the scaling relation df = (d+2−eta)/2 for the fractal dimension of clusters at threshold. For d=6, lam is l and v is the starting coupling at l=0.
-/

open Real

namespace PercolationNearSixDimensionsOneLoop

/-- For ε > 0 and the group factors at q = 1, the one-loop flow εu + (2·T3 − T2/2)u² vanishes at the coupling us = 2ε/7. -/
theorem one_loop_flow_vanishes_at_fixed_point (ep T2 T3 us : ℝ) (hep : 0 < ep) (eT2 : T2 = 1 ^ 2 * (1 - 2))
    (eT3 : T3 = 1 ^ 2 * (1 - 3)) (eus : us = 2 * ep / 7) :
    ep * us + (2 * T3 - T2 / 2) * us ^ 2 = 0 := by
  subst eus eT3 eT2
  ring

/-- At the fixed point us = 2ε/7 with q = 1, the one-loop anomalous dimension η = T2·us/6 equals −ε/21. -/
theorem anomalous_dimension_at_fixed_point (ep T2 us eta : ℝ) (hep : 0 < ep) (eT2 : T2 = 1 ^ 2 * (1 - 2)) (eus : us = 2 * ep / 7)
    (eeta : eta = T2 * us / 6) :
    eta = (-ep) / 21 := by
  subst eeta eus eT2
  ring

/-- At the fixed point us = 2ε/7 with q = 1 and η = T2·us/6, the one-loop expression 1/ν = 2 − η + T2·us equals 2 − 5ε/21. -/
theorem inverse_correlation_length_exponent_at_fixed_point (ep T2 us eta invnu : ℝ) (hep : 0 < ep) (eT2 : T2 = 1 ^ 2 * (1 - 2))
    (eus : us = 2 * ep / 7) (eeta : eta = T2 * us / 6) (einvnu : invnu = 2 - eta + T2 * us) :
    invnu = 2 - 5 * ep / 21 := by
  subst einvnu eeta eus eT2
  ring

/-- With d = 6 − ε and the one-loop fixed-point value of η at q = 1, the scaling relation df = (d + 2 − η)/2 gives the fractal dimension 4 − 10ε/21. -/
theorem fractal_dimension_from_scaling_relation (ep T2 us eta df : ℝ) (hep : 0 < ep) (eT2 : T2 = 1 ^ 2 * (1 - 2)) (eus : us = 2 * ep / 7)
    (eeta : eta = T2 * us / 6) (edf : df = (6 - ep + 2 - eta) / 2) :
    df = 4 - 10 * ep / 21 := by
  subst edf eeta eus eT2
  ring

/-- For a starting coupling v > 0 and l > 0, the coupling u(l) = v/(1 + 7vl/2) satisfies du/dl = −(7/2)u², the one-loop flow equation at d = 6. -/
theorem marginal_coupling_solves_flow_in_six_dimensions (v lam : ℝ) (hv : 0 < v) (hlam : 0 < lam) :
    deriv (fun lam ↦ v / (1 + 7 * v * lam / 2)) lam = (-7) / 2 * (v / (1 + 7 * v * lam / 2)) ^ 2 := by
  have hder : HasDerivAt (fun lam ↦ v / (1 + 7 * v * lam / 2)) _ lam :=
    (hasDerivAt_const _ v).fun_div ((((hasDerivAt_id' _).const_mul (7 * v)).div_const 2).const_add 1) (by positivity)
  rw [hder.deriv]
  field_simp
  ring

end PercolationNearSixDimensionsOneLoop
